import Mathlib

/-!
# Read margin and background dependence in a passive resistive crossbar

A crossbar has n word lines and n bit lines without resistance, and a linear resistor at each crosspoint, in a low or a high resistance state. For a read, the selected word line is grounded, the selected bit line is connected to the supply through a pull-up resistor p, and all other lines float. The output is the potential of the selected bit line divided by the supply voltage. The resistance between the two selected lines, sneak paths included, is a when the selected crosspoint is low and b when it is high. The ratio of low-state to high-state resistance is r. The low-state resistance divided by the sneak resistance, with all other crosspoints low, is gs = (n − 1)²/(2n − 1); this formula is a premise.
-/

open Real

namespace ReadMarginAndBackgroundDependenceIn

/-- The divider output with the selected crosspoint high, minus the output with it low, equals p(b − a)/((p + b)(p + a)). -/
theorem read_margin_eq_of_voltage_divider (a b p : ℝ) (ha : 0 < a) (hb : 0 < b) (hp : 0 < p) :
    b / (b + p) - a / (a + p) = p * (b - a) / ((p + b) * (p + a)) := by
  field_simp
  ring

/-- With the pull-up equal to the low-state resistance and all other crosspoints low, the difference between the high-state and low-state outputs is (1 − r)/((2 + gs)(1 + r + gs)). -/
theorem read_margin_with_pull_up_equal_to_low_resistance (n r gs : ℝ) (hn : 0 < n) (hr : 0 < r) (hne : 2 * n - 1 ≠ 0) (hne1 : 1 + r + gs ≠ 0)
    (hne2 : 2 + gs ≠ 0) (hne3 : (2 + gs) * (1 + r + gs) ≠ 0)
    (egs : gs = (n - 1) ^ 2 / (2 * n - 1)) :
    1 / (1 + r + gs) - 1 / (2 + gs) = (1 - r) / ((2 + gs) * (1 + r + gs)) := by
  subst egs
  grind

/-- The total conductance of a low selected crosspoint with all others high, minus that of a high selected crosspoint with all others low, is (1 − r)(1 − gs) in units of the low-state conductance. -/
theorem conductance_difference_between_opposite_backgrounds (n r gs : ℝ) (hn : 0 < n) (hr : 0 < r) (hne : 2 * n - 1 ≠ 0)
    (egs : gs = (n - 1) ^ 2 / (2 * n - 1)) :
    1 + gs * r - (r + gs) = (1 - r) * (1 - gs) := by
  subst egs
  ring

end ReadMarginAndBackgroundDependenceIn
